import Mathlib

/-!
# Ion density and voltage of a pulsed plasma sheath

A flat substrate in a plasma is stepped instantly to a constant negative voltage of magnitude Vs. Singly charged ions, initially at rest with uniform density nv, fill a planar layer free of electrons; beyond it the plasma is neutral and field-free. The ions do not collide, and the surface emits no electrons. ev is the elementary charge, ep the vacuum permittivity and ms the ion mass.

At time tt after the step, ss is the distance from substrate to layer edge, and gs the magnitude of the charge per area delivered by the external circuit. An ion's displacement divided by its initial distance from the initial layer edge is, to lowest order, kx = ev·gs·tt²/(2·ep·ms·ss). The voltage inferred to first order in kx is Vx = gs·ss·(1 − kx)/(2·ep). ra and rb are the relative standard uncertainties of ss and gs, with independent errors.
-/

open Real

namespace IonDensityAndVoltageOfA

/-- For ions held fixed, the layer has thickness √(2·ep·Vs/(ev·nv)). The field at the substrate, ev·nv/ep times this thickness, is twice the mean field in the layer. -/
theorem wall_field_eq_twice_mean_field (nv ev ep Vs : ℝ) (hnv : 0 < nv) (hev : 0 < ev) (hep : 0 < ep) (hVs : 0 < Vs) :
    ev * nv * √(2 * ep * Vs / (ev * nv)) / ep = 2 * Vs / √(2 * ep * Vs / (ev * nv)) := by
  grind

/-- The logarithmic derivative of the inferred voltage with respect to the distance ss is 1/(1 − kx), with gs, tt and ms held constant. -/
theorem inferred_voltage_log_sensitivity_to_distance (ev ep tt ss gs ms kx Vx : ℝ) (hev : 0 < ev) (hep : 0 < ep) (htt : 0 < tt) (hss : 0 < ss)
    (hgs : 0 < gs) (hms : 0 < ms) (hne : Vx ≠ 0) (hne1 : 1 - kx ≠ 0)
    (ekx : kx = ev * gs * tt ^ 2 / (2 * ep * ms * ss))
    (eVx : Vx = gs * ss / (2 * ep) * (1 - kx)) :
    ss * deriv (fun ss ↦ gs * ss / (2 * ep) * (1 - ev * gs * tt ^ 2 / (2 * ep * ms * ss))) ss / Vx = 1 / (1 - kx) := by
  subst eVx ekx
  have hder : HasDerivAt (fun ss ↦ gs * ss / (2 * ep) * (1 - ev * gs * tt ^ 2 / (2 * ep * ms * ss))) _ ss :=
    (((hasDerivAt_id' _).const_mul gs).div_const (2 * ep)).fun_mul (((hasDerivAt_const _ (ev * gs * tt ^ 2)).fun_div ((hasDerivAt_id' _).const_mul (2 * ep * ms)) (by positivity)).const_sub 1)
  rw [hder.deriv]
  field_simp
  ring

/-- The logarithmic derivative of the inferred voltage with respect to the charge per area gs is (1 − 2·kx)/(1 − kx), with ss, tt and ms held constant. -/
theorem inferred_voltage_log_sensitivity_to_charge (ev ep tt ss gs ms kx Vx : ℝ) (hev : 0 < ev) (hep : 0 < ep) (htt : 0 < tt) (hss : 0 < ss)
    (hgs : 0 < gs) (hms : 0 < ms) (hne : Vx ≠ 0) (hne1 : 1 - kx ≠ 0)
    (ekx : kx = ev * gs * tt ^ 2 / (2 * ep * ms * ss))
    (eVx : Vx = gs * ss / (2 * ep) * (1 - kx)) :
    gs * deriv (fun gs ↦ gs * ss / (2 * ep) * (1 - ev * gs * tt ^ 2 / (2 * ep * ms * ss))) gs / Vx = (1 - 2 * kx) / (1 - kx) := by
  subst eVx ekx
  have hder : HasDerivAt (fun gs ↦ gs * ss / (2 * ep) * (1 - ev * gs * tt ^ 2 / (2 * ep * ms * ss))) _ gs :=
    (((hasDerivAt_id' _).mul_const ss).div_const (2 * ep)).fun_mul (((((hasDerivAt_id' _).const_mul ev).mul_const (tt ^ 2)).div_const (2 * ep * ms * ss)).const_sub 1)
  rw [hder.deriv]
  field_simp
  ring

/-- The logarithmic derivative of the inferred voltage with respect to the reading time tt is −2·kx/(1 − kx), with ss, gs and ms held constant. -/
theorem inferred_voltage_log_sensitivity_to_time (ev ep tt ss gs ms kx Vx : ℝ) (hev : 0 < ev) (hep : 0 < ep) (htt : 0 < tt) (hss : 0 < ss)
    (hgs : 0 < gs) (hms : 0 < ms) (hne : Vx ≠ 0) (hne1 : 1 - kx ≠ 0)
    (ekx : kx = ev * gs * tt ^ 2 / (2 * ep * ms * ss))
    (eVx : Vx = gs * ss / (2 * ep) * (1 - kx)) :
    tt * deriv (fun tt ↦ gs * ss / (2 * ep) * (1 - ev * gs * tt ^ 2 / (2 * ep * ms * ss))) tt / Vx = (-2) * kx / (1 - kx) := by
  subst eVx ekx
  have hder : HasDerivAt (fun tt ↦ gs * ss / (2 * ep) * (1 - ev * gs * tt ^ 2 / (2 * ep * ms * ss))) _ tt :=
    (((((hasDerivAt_id' _).fun_pow 2).const_mul (ev * gs)).div_const (2 * ep * ms * ss)).const_sub 1).const_mul (gs * ss / (2 * ep))
  rw [hder.deriv]
  field_simp
  ring

/-- The logarithmic derivative of the inferred voltage with respect to the ion mass ms is kx/(1 − kx), with ss, gs and tt held constant. -/
theorem inferred_voltage_log_sensitivity_to_ion_mass (ev ep tt ss gs ms kx Vx : ℝ) (hev : 0 < ev) (hep : 0 < ep) (htt : 0 < tt) (hss : 0 < ss)
    (hgs : 0 < gs) (hms : 0 < ms) (hne : Vx ≠ 0) (hne1 : 1 - kx ≠ 0)
    (ekx : kx = ev * gs * tt ^ 2 / (2 * ep * ms * ss))
    (eVx : Vx = gs * ss / (2 * ep) * (1 - kx)) :
    ms * deriv (fun ms ↦ gs * ss / (2 * ep) * (1 - ev * gs * tt ^ 2 / (2 * ep * ms * ss))) ms / Vx = kx / (1 - kx) := by
  subst eVx ekx
  have hder : HasDerivAt (fun ms ↦ gs * ss / (2 * ep) * (1 - ev * gs * tt ^ 2 / (2 * ep * ms * ss))) _ ms :=
    (((hasDerivAt_const _ (ev * gs * tt ^ 2)).fun_div (((hasDerivAt_id' _).const_mul (2 * ep)).mul_const ss) (by positivity)).const_sub 1).const_mul (gs * ss / (2 * ep))
  rw [hder.deriv]
  field_simp
  ring

/-- For ions held fixed, the density gs/(ev·ss) has the relative variance ra² + rb², and the best weighted logarithmic mean of the two density estimates from ss and from gs at exactly known voltage has 4·ra²·rb²/(ra² + rb²). The first minus the second is (ra² − rb²)²/(ra² + rb²). -/
theorem fixed_ion_density_variance_difference (ra rb : ℝ) (hra : 0 < ra) (hrb : 0 < rb) :
    ra ^ 2 + rb ^ 2 - 4 * ra ^ 2 * rb ^ 2 / (ra ^ 2 + rb ^ 2) = (ra ^ 2 - rb ^ 2) ^ 2 / (ra ^ 2 + rb ^ 2) := by
  field_simp
  ring

end IonDensityAndVoltageOfA
